import Mathlib

/-!
# Transmission and Fick's law for holes in a channel with backscattering

Nondegenerate holes flow steadily through a field-free two-dimensional channel from a source at x = 0 to a drain at x = Ls. Advancing |dx|, a hole is backscattered with probability |dx|/ls, where ls is the backscattering mean free path. The contacts absorb arriving holes and inject half their equilibrium distributions; ns and nd are the channel's sheet densities in equilibrium with source and drain. vs is the mean thermal speed along x.

Fp and Fm are the fluxes per unit width toward drain and source, governed by the flux equations dFp/dx = dFm/dx = −(Fp−Fm)/ls. The theorems take as given the expressions Ts = ls/(ls+Ls) (transmission), Fs = Ts·vs·(ns−nd)/2 (net flux), Fp = ns·vs/2 − Fs·x/ls and Fm = nd·vs/2 + Fs·(Ls−x)/ls. The hole density is (Fp+Fm)/vs. Ta and Tb are the transmissions of sections of lengths La and Lb.
-/

open Real

namespace TransmissionAndFickSLawFor

/-- The linear profile of the flux toward the drain satisfies dFp/dx = −(Fp − Fm)/ls. -/
theorem forward_profile_satisfies_flux_equation (x ls Ls vs ns nd Ts Fs Fm Fp : ℝ) (hx : 0 < x) (hls : 0 < ls) (hLs : 0 < Ls)
    (hvs : 0 < vs) (hns : 0 < ns) (hnd : 0 < nd) (eTs : Ts = ls / (ls + Ls))
    (eFs : Fs = Ts * vs * (ns - nd) / 2) (eFm : Fm = nd * vs / 2 + Fs * (Ls - x) / ls)
    (eFp : Fp = ns * vs / 2 - Fs * x / ls) :
    deriv (fun x ↦ ns * vs / 2 - ls / (ls + Ls) * vs * (ns - nd) / 2 * x / ls) x = (-(Fp - Fm)) / ls := by
  subst eFp eFm eFs eTs
  have hder : HasDerivAt (fun x ↦ ns * vs / 2 - ls / (ls + Ls) * vs * (ns - nd) / 2 * x / ls) _ x :=
    (((hasDerivAt_id' _).const_mul (ls / (ls + Ls) * vs * (ns - nd) / 2)).div_const ls).const_sub (ns * vs / 2)
  rw [hder.deriv]
  field_simp
  ring

/-- The linear profile of the flux toward the source satisfies dFm/dx = −(Fp − Fm)/ls. -/
theorem backward_profile_satisfies_flux_equation (x ls Ls vs ns nd Ts Fs Fm Fp : ℝ) (hx : 0 < x) (hls : 0 < ls) (hLs : 0 < Ls)
    (hvs : 0 < vs) (hns : 0 < ns) (hnd : 0 < nd) (eTs : Ts = ls / (ls + Ls))
    (eFs : Fs = Ts * vs * (ns - nd) / 2) (eFm : Fm = nd * vs / 2 + Fs * (Ls - x) / ls)
    (eFp : Fp = ns * vs / 2 - Fs * x / ls) :
    deriv (fun x ↦ nd * vs / 2 + ls / (ls + Ls) * vs * (ns - nd) / 2 * (Ls - x) / ls) x = (-(Fp - Fm)) / ls := by
  subst eFp eFm eFs eTs
  have hder : HasDerivAt (fun x ↦ nd * vs / 2 + ls / (ls + Ls) * vs * (ns - nd) / 2 * (Ls - x) / ls) _ x :=
    ((((hasDerivAt_id' _).const_sub Ls).const_mul (ls / (ls + Ls) * vs * (ns - nd) / 2)).div_const ls).const_add (nd * vs / 2)
  rw [hder.deriv]
  field_simp
  ring

/-- The difference Fp − Fm of the two profiles equals Fs, independently of the position x. -/
theorem net_flux_is_uniform (x ls Ls vs ns nd Ts Fs Fm Fp : ℝ) (hx : 0 < x) (hls : 0 < ls) (hLs : 0 < Ls)
    (hvs : 0 < vs) (hns : 0 < ns) (hnd : 0 < nd) (eTs : Ts = ls / (ls + Ls))
    (eFs : Fs = Ts * vs * (ns - nd) / 2) (eFm : Fm = nd * vs / 2 + Fs * (Ls - x) / ls)
    (eFp : Fp = ns * vs / 2 - Fs * x / ls) :
    Fp - Fm = Fs := by
  subst eFp eFm eFs eTs
  field_simp
  ring

/-- At x = 0 the forward profile equals ns·vs/2, the flux injected by the source. -/
theorem forward_profile_meets_source_boundary_condition (ls Ls vs ns nd : ℝ) (hls : 0 < ls) (hLs : 0 < Ls) (hvs : 0 < vs) (hns : 0 < ns)
    (hnd : 0 < nd) :
    ns * vs / 2 - ls / (ls + Ls) * vs * (ns - nd) / 2 * 0 / ls = ns * vs / 2 := by
  ring

/-- At x = Ls the backward profile equals nd·vs/2, the flux injected by the drain. -/
theorem backward_profile_meets_drain_boundary_condition (ls Ls vs ns nd : ℝ) (hls : 0 < ls) (hLs : 0 < Ls) (hvs : 0 < vs) (hns : 0 < ns)
    (hnd : 0 < nd) :
    nd * vs / 2 + ls / (ls + Ls) * vs * (ns - nd) / 2 * (Ls - Ls) / ls = nd * vs / 2 := by
  ring

/-- When the drain injects nothing, the forward flux at the drain divided by the flux injected at the source is ls/(ls + Ls). -/
theorem transmitted_fraction_of_injected_flux (ls Ls vs ns : ℝ) (hls : 0 < ls) (hLs : 0 < Ls) (hvs : 0 < vs) (hns : 0 < ns) :
    (ns * vs / 2 - ls / (ls + Ls) * vs * (ns - 0) / 2 * Ls / ls) / (ns * vs / 2) = ls / (ls + Ls) := by
  field_simp
  ring

/-- When the drain injects nothing, the backward flux at the source divided by the flux injected there is Ls/(ls + Ls). -/
theorem reflected_fraction_of_injected_flux (ls Ls vs ns : ℝ) (hls : 0 < ls) (hLs : 0 < Ls) (hvs : 0 < vs) (hns : 0 < ns) :
    (0 * vs / 2 + ls / (ls + Ls) * vs * (ns - 0) / 2 * (Ls - 0) / ls) / (ns * vs / 2) = Ls / (ls + Ls) := by
  field_simp
  ring

/-- For two sections with Ta = ls/(ls + La) and Tb = ls/(ls + Lb), take the series transmission to be Ta·Tb/(1 − (1 − Ta)(1 − Tb)). Its reciprocal minus 1 equals (1/Ta − 1) + (1/Tb − 1). -/
theorem inverse_transmission_minus_one_adds_in_series (ls La Lb Ta Tb : ℝ) (hls : 0 < ls) (hLa : 0 < La) (hLb : 0 < Lb)
    (eTa : Ta = ls / (ls + La)) (eTb : Tb = ls / (ls + Lb)) :
    (1 - (1 - Ta) * (1 - Tb)) / (Ta * Tb) - 1 = 1 / Ta - 1 + (1 / Tb - 1) := by
  subst eTb eTa
  field_simp
  ring

/-- For any channel length, the derivative of the density (Fp + Fm)/vs with respect to x, multiplied by −vs·ls/2, equals the net flux Fs. This is Fick's law with diffusion coefficient vs·ls/2. -/
theorem density_profile_obeys_local_fick_law (x ls Ls vs ns nd Ts Fs : ℝ) (hx : 0 < x) (hls : 0 < ls) (hLs : 0 < Ls) (hvs : 0 < vs)
    (hns : 0 < ns) (hnd : 0 < nd) (eTs : Ts = ls / (ls + Ls))
    (eFs : Fs = Ts * vs * (ns - nd) / 2) :
    (-(vs * ls / 2)) * deriv (fun x ↦ (ns * vs / 2 - ls / (ls + Ls) * vs * (ns - nd) / 2 * x / ls + (nd * vs / 2 + ls / (ls + Ls) * vs * (ns - nd) / 2 * (Ls - x) / ls)) / vs) x = Fs := by
  subst eFs eTs
  have hder : HasDerivAt (fun x ↦ (ns * vs / 2 - ls / (ls + Ls) * vs * (ns - nd) / 2 * x / ls + (nd * vs / 2 + ls / (ls + Ls) * vs * (ns - nd) / 2 * (Ls - x) / ls)) / vs) _ x :=
    (((((hasDerivAt_id' _).const_mul (ls / (ls + Ls) * vs * (ns - nd) / 2)).div_const ls).const_sub (ns * vs / 2)).fun_add (((((hasDerivAt_id' _).const_sub Ls).const_mul (ls / (ls + Ls) * vs * (ns - nd) / 2)).div_const ls).const_add (nd * vs / 2))).div_const vs
  rw [hder.deriv]
  field_simp
  ring

/-- The density at the source end of the channel is the reservoir value ns minus Fs/vs. -/
theorem density_step_at_source (ls Ls vs ns nd Ts Fs : ℝ) (hls : 0 < ls) (hLs : 0 < Ls) (hvs : 0 < vs) (hns : 0 < ns)
    (hnd : 0 < nd) (eTs : Ts = ls / (ls + Ls)) (eFs : Fs = Ts * vs * (ns - nd) / 2) :
    (ns * vs / 2 - ls / (ls + Ls) * vs * (ns - nd) / 2 * 0 / ls + (nd * vs / 2 + ls / (ls + Ls) * vs * (ns - nd) / 2 * (Ls - 0) / ls)) / vs = ns - Fs / vs := by
  subst eFs eTs
  field_simp
  ring

/-- The density at the drain end of the channel is the reservoir value nd plus Fs/vs. -/
theorem density_step_at_drain (ls Ls vs ns nd Ts Fs : ℝ) (hls : 0 < ls) (hLs : 0 < Ls) (hvs : 0 < vs) (hns : 0 < ns)
    (hnd : 0 < nd) (eTs : Ts = ls / (ls + Ls)) (eFs : Fs = Ts * vs * (ns - nd) / 2) :
    (ns * vs / 2 - ls / (ls + Ls) * vs * (ns - nd) / 2 * Ls / ls + (nd * vs / 2 + ls / (ls + Ls) * vs * (ns - nd) / 2 * (Ls - Ls) / ls)) / vs = nd + Fs / vs := by
  subst eFs eTs
  field_simp
  ring

/-- The density at x = 0 minus the density at x = Ls is the fraction 1 − Ts of the reservoir difference ns − nd. -/
theorem density_drop_across_channel (ls Ls vs ns nd Ts : ℝ) (hls : 0 < ls) (hLs : 0 < Ls) (hvs : 0 < vs) (hns : 0 < ns)
    (hnd : 0 < nd) (eTs : Ts = ls / (ls + Ls)) :
    (ns * vs / 2 - ls / (ls + Ls) * vs * (ns - nd) / 2 * 0 / ls + (nd * vs / 2 + ls / (ls + Ls) * vs * (ns - nd) / 2 * (Ls - 0) / ls)) / vs - (ns * vs / 2 - ls / (ls + Ls) * vs * (ns - nd) / 2 * Ls / ls + (nd * vs / 2 + ls / (ls + Ls) * vs * (ns - nd) / 2 * (Ls - Ls) / ls)) / vs = (1 - Ts) * (ns - nd) := by
  subst eTs
  field_simp
  ring

end TransmissionAndFickSLawFor
